import Mathlib

/-!
# Boundary Conditions of the Transformed Voltage on an Open-Ended RC Line

A uniform line has total series resistance R and total capacitance C to conductors at fixed potential, with no inductance and no leakage. It is uncharged until time t = 0, when an ideal source sets its near end to the constant voltage V0. The far end is open. The position xi is the distance from the near end divided by the length of the line. The voltage divided by V0 is Laplace-transformed with respect to the dimensionless time t/(RC), and s is the transform variable, taken here as real and positive. The transformed voltage at position xi is cosh (√s * (1 - xi)) / (s * cosh (√s)).
-/

open Real

namespace BoundaryConditionsOfTheTransformedVoltage

/-- At the near end of the line, xi = 0, the transformed voltage equals 1/s. -/
theorem transformed_voltage_at_near_end (s : ℝ) (hs : 0 < s) :
    cosh (√s * (1 - 0)) / (s * cosh (√s)) = 1 / s := by
  field_simp
  ring

/-- At the open far end of the line, xi = 1, the derivative of the transformed voltage with respect to xi is zero. -/
theorem transformed_voltage_slope_zero_at_open_end (s : ℝ) (hs : 0 < s) :
    deriv (fun xi ↦ cosh (√s * (1 - xi)) / (s * cosh (√s))) 1 = 0 := by
  have hder : HasDerivAt (fun xi ↦ cosh (√s * (1 - xi)) / (s * cosh (√s))) _ 1 :=
    (((hasDerivAt_id' _).const_sub 1).const_mul (√s)).cosh.div_const (s * cosh (√s))
  rw [hder.deriv]
  norm_num

end BoundaryConditionsOfTheTransformedVoltage
